import Mathlib

/-!
# Floor rise in a trench with catalyst collected from the sidewalls

A long trench has initial width ws, a flat floor and vertical sidewalls. At time zero all three faces carry the catalyst coverage qs, a fraction of saturation. The floor rises at the speed a + b·(floor coverage), so a is its speed without catalyst. It takes up the catalyst of the sidewall strips it buries and spreads it evenly; catalyst is neither supplied from solution nor lost. The time since the start of growth is ts.

With sidewalls at rest, yt is the floor height above its original position. With moving sidewalls, each advances inward at the constant speed us, the floor width is ws − 2·us·ts, and thu is the floor coverage. Catalyst from the vanishing corners is assigned to the floor. The moving case is treated for b = us/qs, where the coverage contains the square of the width ratio.
-/

open Real

namespace FloorRiseInATrenchWith

/-- For sidewalls at rest, the time derivative of the exponential height formula equals the floor speed a + b·(coverage), with the coverage qs·(1 + 2·yt/ws) at height yt. -/
theorem fixed_sidewalls_height_satisfies_growth_law (a b qs ws ts yt : ℝ) (ha : 0 < a) (hb : 0 < b) (hqs : 0 < qs) (hws : 0 < ws)
    (hts : 0 < ts)
    (eyt : yt = ws * (a + b * qs) / (2 * b * qs) * (exp (2 * b * qs * ts / ws) - 1)) :
    deriv (fun ts ↦ ws * (a + b * qs) / (2 * b * qs) * (exp (2 * b * qs * ts / ws) - 1)) ts = a + b * qs * (1 + 2 * yt / ws) := by
  subst eyt
  have hder : HasDerivAt (fun ts ↦ ws * (a + b * qs) / (2 * b * qs) * (exp (2 * b * qs * ts / ws) - 1)) _ ts :=
    ((((hasDerivAt_id' _).const_mul (2 * b * qs)).div_const ws).exp.sub_const 1).const_mul (ws * (a + b * qs) / (2 * b * qs))
  rw [hder.deriv]
  field_simp
  ring

/-- For sidewalls at rest, the exponential height formula gives a floor height of zero at time zero. -/
theorem fixed_sidewalls_height_zero_at_start (a b qs ws : ℝ) (ha : 0 < a) (hb : 0 < b) (hqs : 0 < qs) (hws : 0 < ws) :
    ws * (a + b * qs) / (2 * b * qs) * (exp (2 * b * qs * 0 / ws) - 1) = 0 := by
  norm_num

/-- For moving sidewalls with b = us/qs, the catalyst amount on the floor, which is the given coverage times the remaining width, grows at the rate 2·qs times the floor speed. -/
theorem moving_sidewalls_coverage_satisfies_catalyst_balance (a qs ws us ts thu : ℝ) (ha : 0 < a) (hqs : 0 < qs) (hws : 0 < ws) (hus : 0 < us)
    (hts : 0 < ts) (hne : ws - 2 * us * ts ≠ 0)
    (ethu : thu = qs * (1 + a / (2 * us)) * (ws / (ws - 2 * us * ts)) ^ 2 - qs * a / (2 * us)) :
    deriv (fun ts ↦ (qs * (1 + a / (2 * us)) * (ws / (ws - 2 * us * ts)) ^ 2 - qs * a / (2 * us)) * (ws - 2 * us * ts)) ts = 2 * qs * (a + us / qs * thu) := by
  subst ethu
  have hder : HasDerivAt (fun ts ↦ (qs * (1 + a / (2 * us)) * (ws / (ws - 2 * us * ts)) ^ 2 - qs * a / (2 * us)) * (ws - 2 * us * ts)) _ ts :=
    (((((hasDerivAt_const _ ws).fun_div (((hasDerivAt_id' _).const_mul (2 * us)).const_sub ws) hne).fun_pow 2).const_mul (qs * (1 + a / (2 * us)))).sub_const (qs * a / (2 * us))).fun_mul (((hasDerivAt_id' _).const_mul (2 * us)).const_sub ws)
  rw [hder.deriv]
  grind

/-- For moving sidewalls with b = us/qs, take the height as the floor's gain in catalyst amount divided by 2·qs. Its time derivative is the floor speed a + (us/qs)·thu. -/
theorem moving_sidewalls_height_satisfies_growth_law (a qs ws us ts thu : ℝ) (ha : 0 < a) (hqs : 0 < qs) (hws : 0 < ws) (hus : 0 < us)
    (hts : 0 < ts) (hne : ws - 2 * us * ts ≠ 0)
    (ethu : thu = qs * (1 + a / (2 * us)) * (ws / (ws - 2 * us * ts)) ^ 2 - qs * a / (2 * us)) :
    deriv (fun ts ↦ ((qs * (1 + a / (2 * us)) * (ws / (ws - 2 * us * ts)) ^ 2 - qs * a / (2 * us)) * (ws - 2 * us * ts) - qs * ws) / (2 * qs)) ts = a + us / qs * thu := by
  subst ethu
  have hder : HasDerivAt (fun ts ↦ ((qs * (1 + a / (2 * us)) * (ws / (ws - 2 * us * ts)) ^ 2 - qs * a / (2 * us)) * (ws - 2 * us * ts) - qs * ws) / (2 * qs)) _ ts :=
    (((((((hasDerivAt_const _ ws).fun_div (((hasDerivAt_id' _).const_mul (2 * us)).const_sub ws) hne).fun_pow 2).const_mul (qs * (1 + a / (2 * us)))).sub_const (qs * a / (2 * us))).fun_mul (((hasDerivAt_id' _).const_mul (2 * us)).const_sub ws)).sub_const (qs * ws)).div_const (2 * qs)
  rw [hder.deriv]
  grind

end FloorRiseInATrenchWith
